import Mathlib

/-!
# Minimum power for refrigerating a processor array through thermal resistances

A refrigerator holds a processor array, dissipating heat at rate q, at absolute temperature tj and rejects heat to water at absolute temperature ta. Assume a steady state, no other heat paths, and constant thermal resistances r1 (array to cold end) and r2 (hot end to water), with sum rr. With input power W, the rejected heat is Qh = q + W; the cold end sits at Tc = tj − q·r1 and the hot end at Th = ta + r2·Qh. The entropy leaving the hot end per unit time is s = Qh/Th. The second law requires s ≥ q/Tc; the reversible machine, with equality, needs the least power, W = q·(ta/D − 1), where D = tj − q·rr and, physically, 0 < D < ta. The total conductance is g = 1/r1 + 1/r2, and x is the cold side's fraction of it.
-/

open Real

namespace MinimumPowerForRefrigeratingAProcessor

/-- The rejected heat Qh = s·ta/(1 − s·r2), divided by the hot-end temperature ta + r2·Qh, equals the entropy rate s. -/
theorem rejected_heat_over_hot_end_temperature_eq_entropy_rate (r2 s ta : ℝ) (hr2 : 0 < r2) (hs : 0 < s) (hta : 0 < ta)
    (hne : ta + r2 * s * ta / (1 - s * r2) ≠ 0) (hne1 : 1 - s * r2 ≠ 0) :
    s * ta / (1 - s * r2) / (ta + r2 * s * ta / (1 - s * r2)) = s := by
  field_simp
  ring

/-- The derivative of the rejected heat s·ta/(1 − s·r2) with respect to the entropy rate s is ta/(1 − s·r2)². -/
theorem deriv_rejected_heat_wrt_entropy_rate (r2 s ta : ℝ) (hr2 : 0 < r2) (hs : 0 < s) (hta : 0 < ta) (hne : 1 - s * r2 ≠ 0)
    (hne1 : (1 - s * r2) ^ 2 ≠ 0) :
    deriv (fun s ↦ s * ta / (1 - s * r2)) s = ta / (1 - s * r2) ^ 2 := by
  have hder : HasDerivAt (fun s ↦ s * ta / (1 - s * r2)) _ s :=
    ((hasDerivAt_id' _).mul_const ta).fun_div (((hasDerivAt_id' _).mul_const r2).const_sub 1) hne
  rw [hder.deriv]
  ring

/-- At the reversible entropy rate s = q/(tj − q·r1), the rejected heat minus the load q equals q·(ta/(tj − q·(r1 + r2)) − 1). The two resistances enter this power only through their sum. -/
theorem reversible_power_in_terms_of_total_resistance (q r1 r2 tj ta : ℝ) (hq : 0 < q) (hr1 : 0 < r1) (hr2 : 0 < r2) (htj : 0 < tj)
    (hta : 0 < ta) (hne : 1 - q / (tj - q * r1) * r2 ≠ 0) (hne1 : tj - q * r1 ≠ 0)
    (hne2 : tj - q * (r1 + r2) ≠ 0) :
    q / (tj - q * r1) * ta / (1 - q / (tj - q * r1) * r2) - q = q * (ta / (tj - q * (r1 + r2)) - 1) := by
  grind

/-- The derivative of the minimum power W with respect to the water temperature ta is q/D. -/
theorem deriv_min_power_wrt_water_temperature (q rr tj ta : ℝ) (hq : 0 < q) (hrr : 0 < rr) (htj : 0 < tj) (hta : 0 < ta)
    (hne : tj - q * rr ≠ 0) :
    deriv (fun ta ↦ q * (ta / (tj - q * rr) - 1)) ta = q / (tj - q * rr) := by
  have hder : HasDerivAt (fun ta ↦ q * (ta / (tj - q * rr) - 1)) _ ta :=
    (((hasDerivAt_id' _).div_const (tj - q * rr)).sub_const 1).const_mul q
  rw [hder.deriv]
  ring

/-- The derivative of the minimum power W with respect to the array temperature tj is −q·ta/D². -/
theorem deriv_min_power_wrt_array_temperature (q rr tj ta : ℝ) (hq : 0 < q) (hrr : 0 < rr) (htj : 0 < tj) (hta : 0 < ta)
    (hne : tj - q * rr ≠ 0) (hne1 : (tj - q * rr) ^ 2 ≠ 0) :
    deriv (fun tj ↦ q * (ta / (tj - q * rr) - 1)) tj = (-q) * ta / (tj - q * rr) ^ 2 := by
  have hder : HasDerivAt (fun tj ↦ q * (ta / (tj - q * rr) - 1)) _ tj :=
    (((hasDerivAt_const _ ta).fun_div ((hasDerivAt_id' _).sub_const (q * rr)) hne).sub_const 1).const_mul q
  rw [hder.deriv]
  ring

/-- The derivative of the minimum power W with respect to the total thermal resistance rr is q²·ta/D². -/
theorem deriv_min_power_wrt_total_resistance (q rr tj ta : ℝ) (hq : 0 < q) (hrr : 0 < rr) (htj : 0 < tj) (hta : 0 < ta)
    (hne : tj - q * rr ≠ 0) (hne1 : (tj - q * rr) ^ 2 ≠ 0) :
    deriv (fun rr ↦ q * (ta / (tj - q * rr) - 1)) rr = q ^ 2 * ta / (tj - q * rr) ^ 2 := by
  have hder : HasDerivAt (fun rr ↦ q * (ta / (tj - q * rr) - 1)) _ rr :=
    (((hasDerivAt_const _ ta).fun_div (((hasDerivAt_id' _).const_mul q).const_sub tj) hne).sub_const 1).const_mul q
  rw [hder.deriv]
  ring

/-- The derivative of the minimum power W with respect to the heat load q is ta·tj/D² − 1. -/
theorem deriv_min_power_wrt_load (q rr tj ta : ℝ) (hq : 0 < q) (hrr : 0 < rr) (htj : 0 < tj) (hta : 0 < ta)
    (hne : tj - q * rr ≠ 0) (hne1 : (tj - q * rr) ^ 2 ≠ 0) :
    deriv (fun q ↦ q * (ta / (tj - q * rr) - 1)) q = ta * tj / (tj - q * rr) ^ 2 - 1 := by
  have hder : HasDerivAt (fun q ↦ q * (ta / (tj - q * rr) - 1)) _ q :=
    (hasDerivAt_id' _).fun_mul (((hasDerivAt_const _ ta).fun_div (((hasDerivAt_id' _).mul_const rr).const_sub tj) hne).sub_const 1)
  rw [hder.deriv]
  field_simp
  ring

/-- The marginal power per unit load, ∂W/∂q, minus the average power per unit load, W/q = ta/D − 1, equals ta·q·rr/D². -/
theorem marginal_minus_average_power_per_load (q rr tj ta : ℝ) (hq : 0 < q) (hrr : 0 < rr) (htj : 0 < tj) (hta : 0 < ta)
    (hne : tj - q * rr ≠ 0) (hne1 : (tj - q * rr) ^ 2 ≠ 0) :
    deriv (fun q ↦ q * (ta / (tj - q * rr) - 1)) q - (ta / (tj - q * rr) - 1) = ta * q * rr / (tj - q * rr) ^ 2 := by
  have hder : HasDerivAt (fun q ↦ q * (ta / (tj - q * rr) - 1)) _ q :=
    (hasDerivAt_id' _).fun_mul (((hasDerivAt_const _ ta).fun_div (((hasDerivAt_id' _).mul_const rr).const_sub tj) hne).sub_const 1)
  rw [hder.deriv]
  ring

/-- With conductance g·x on the cold side and g·(1 − x) on the hot side, the two thermal resistances add up to 1/(g·x·(1 − x)). -/
theorem total_resistance_of_conductance_split (g x : ℝ) (hg : 0 < g) (hx : 0 < x) (hne : g * (1 - x) ≠ 0) (hne1 : g * x * (1 - x) ≠ 0) :
    1 / (g * x) + 1 / (g * (1 - x)) = 1 / (g * x * (1 - x)) := by
  grind

end MinimumPowerForRefrigeratingAProcessor
